import Mathlib

/-!
# Charge density from a stored potential: second differences and the depletion edge

The charge density of a depleted n-type semiconductor layer is recovered from the central second difference of its electrostatic potential, stored with rounding at nodes of spacing d. M4 is the constant fourth derivative of a quartic test potential M4·x⁴/24, with x the position. P is the common value of the potential at three neighbouring nodes, and r is the magnitude of the relative rounding error at each of them.

The layer itself has uniform permittivity ε, uniform, fully ionised donors of density N_D, Boltzmann electrons and no holes, and its field vanishes in the neutral bulk. There y = (ψ − ψ_b)/V_T, where ψ is the potential, ψ_b its bulk value and V_T = k_BT/q the thermal voltage, with q the elementary charge. Scaled derivatives of y are taken with respect to depth divided by L = √(εV_T/(qN_D)).
-/

open Real

namespace ChargeDensityFromAStoredPotential

/-- For the potential M4·x⁴/24, the central second difference at x = 0 with spacing d equals M4·d²/12. -/
theorem second_difference_of_quartic_potential (d M4 : ℝ) (hd : 0 < d) (hM4 : 0 < M4) :
    (M4 * d ^ 4 / 24 - 0 + M4 * (-d) ^ 4 / 24) / d ^ 2 = M4 * d ^ 2 / 12 := by
  field_simp
  ring

/-- When three equal potentials P are stored with relative errors +r, −r and +r, their central second difference is 4rP/d². -/
theorem second_difference_of_equal_potentials_with_alternating_rounding (d P r : ℝ) (hd : 0 < d) (hP : 0 < P) (hr : 0 < r) :
    (P * (1 + r) - 2 * P * (1 - r) + P * (1 + r)) / d ^ 2 = 4 * r * P / d ^ 2 := by
  ring

/-- Half the derivative with respect to y of the squared scaled potential slope, 2(eʸ − 1 − y), equals eʸ − 1, the right side of the scaled Poisson–Boltzmann equation. -/
theorem half_deriv_of_squared_scaled_slope (y : ℝ) :
    deriv (fun y ↦ 2 * (exp y - 1 - y)) y / 2 = exp y - 1 := by
  have hder : HasDerivAt (fun y ↦ 2 * (exp y - 1 - y)) _ y :=
    (((hasDerivAt_id' _).exp.sub_const 1).fun_sub (hasDerivAt_id' _)).const_mul 2
  rw [hder.deriv]
  ring

/-- The scaled fourth derivative of the potential, eʸ(3eʸ − 3 − 2y), has the derivative eʸ(6eʸ − 5 − 2y) with respect to y. -/
theorem deriv_of_scaled_fourth_derivative (y : ℝ) :
    deriv (fun y ↦ exp y * (3 * exp y - 3 - 2 * y)) y = exp y * (6 * exp y - 5 - 2 * y) := by
  have hder : HasDerivAt (fun y ↦ exp y * (3 * exp y - 3 - 2 * y)) _ y :=
    (hasDerivAt_id' _).exp.fun_mul ((((hasDerivAt_id' _).exp.const_mul 3).sub_const 3).fun_sub ((hasDerivAt_id' _).const_mul 2))
  rw [hder.deriv]
  ring

end ChargeDensityFromAStoredPotential
